import Mathlib

/-!
# Voltage balance and slope expansion for a SONOS cell programmed by incremental pulses

A SONOS cell stores electrons in nitride traps, modelled as a uniform sheet of charge −Qs per area. Ct and Cb are the capacitances per area between channel and sheet and between sheet and gate. Vs is the gate voltage V_G relative to the channel, minus the constant part taken up by work-function difference and band bending. Dt is the electric displacement in the tunnel oxide, positive from gate to channel.

The stored charge shifts the threshold by V_T, and by V_m when the traps are full. The tunnel current is proportional to exp((V_G − V_T)/v₀), which defines the constant voltage v₀, and its captured fraction to 1 − V_T/V_m. Once the influence of the start is negligible, the programming slope is dV_T/dV_G = ∫₀^∞ x/(x + t) · e^(−t) dt. Here x = (V_m − V_T)/v₀, and t is the dimensionless integration variable.
-/

open Real

namespace VoltageBalanceAndSlopeExpansionFor

/-- If the tunnel-oxide displacement is Dt = (Vs − Qs/Cb)/(1/Ct + 1/Cb), the voltage drops from gate to stored charge and from stored charge to channel add up to Vs. -/
theorem tunnel_displacement_satisfies_voltage_balance (Vs Qs Ct Cb Dt : ℝ) (hVs : 0 < Vs) (hQs : 0 < Qs) (hCt : 0 < Ct) (hCb : 0 < Cb)
    (eDt : Dt = (Vs - Qs / Cb) / (1 / Ct + 1 / Cb)) :
    Dt / Ct + (Dt + Qs) / Cb = Vs := by
  subst eDt
  field_simp
  ring

/-- For positive x and t, the factor x/(x + t) in the slope integral equals 1 − t/x plus the remainder t²/(x(x + t)). -/
theorem slope_integrand_factor_first_order_split (x t : ℝ) (hx : 0 < x) (ht : 0 < t) :
    x / (x + t) = 1 - t / x + t ^ 2 / (x * (x + t)) := by
  field_simp
  ring

/-- For positive x and t, the remainder t²/(x(x + t)) equals the second-order term t²/x² minus t³/(x²(x + t)). -/
theorem first_order_remainder_second_order_split (x t : ℝ) (hx : 0 < x) (ht : 0 < t) :
    t ^ 2 / (x * (x + t)) = t ^ 2 / x ^ 2 - t ^ 3 / (x ^ 2 * (x + t)) := by
  field_simp
  ring

end VoltageBalanceAndSlopeExpansionFor
